import Mathlib

/-!
# Leakage and peak voltage of a cart charged at floor joints

A metal cart receives the same charge at every floor joint, at equal time intervals, and leaks to ground between joints. Each charge arrives instantaneously. The cart is a single conductor with constant capacitance C to ground, and the leakage current is its voltage divided by the constant resistance R.

V0 is the voltage just after a joint, and t is the time since that joint, before the next one is reached. The symbol x is the interval between joints divided by R·C. In the periodic state, x / (1 − exp(−x)) is the ratio of the peak voltage to the time-averaged voltage.
-/

open Real

namespace LeakageAndPeakVoltageOfA

/-- The voltage V(t) = V0 · exp(−t/(RC)) satisfies the leakage equation C · dV/dt = −V/R. -/
theorem exponential_decay_satisfies_leakage_equation (t R C V0 : ℝ) (ht : 0 < t) (hR : 0 < R) (hC : 0 < C) (hV0 : 0 < V0) :
    C * deriv (fun t ↦ V0 * exp ((-t) / (R * C))) t = (-V0) * exp ((-t) / (R * C)) / R := by
  have hder : HasDerivAt (fun t ↦ V0 * exp ((-t) / (R * C))) _ t :=
    ((hasDerivAt_id' _).fun_neg.div_const (R * C)).exp.const_mul V0
  rw [hder.deriv]
  field_simp

/-- For x > 0, the derivative of the peak-to-average voltage ratio x / (1 − exp(−x)) with respect to x is exp(−x) · (exp(x) − 1 − x) / (1 − exp(−x))². -/
theorem deriv_peak_to_average_ratio (x : ℝ) (hx : 0 < x) (hne : 1 - exp (-x) ≠ 0) (hne1 : (1 - exp (-x)) ^ 2 ≠ 0) :
    deriv (fun x ↦ x / (1 - exp (-x))) x = exp (-x) * (exp x - 1 - x) / (1 - exp (-x)) ^ 2 := by
  have hder : HasDerivAt (fun x ↦ x / (1 - exp (-x))) _ x :=
    (hasDerivAt_id' _).fun_div ((hasDerivAt_id' _).fun_neg.exp.const_sub 1) hne
  rw [hder.deriv]
  simp only [Real.exp_add, Real.exp_sub, Real.exp_neg]
  field_simp

end LeakageAndPeakVoltageOfA
